import Mathlib

/-!
# Boron diffusion into silicon behind a sealed surface: derivatives of the profiles

Boron trapped under an impermeable overlayer diffuses during an anneal into semi-infinite silicon, obeying Fick's law with constant diffusivity Ds and zero slope at the sealed surface. Here x is the depth below that surface and ts is the anneal time.

The trial profile is an amplitude times the Gaussian shape exp(−x²/(4q)), where the width parameter q is an area. For boron starting as a thin sheet at the surface, q = Ds·ts, and the concentration divided by the dose (atoms per unit area) is exp(−x²/(4·Ds·ts))/√(π·Ds·ts).

For a sheet starting at depth xi, the source and its mirror image together give the concentration per unit dose exp(−(x² + xi²)/(4q))·cosh(x·xi/(2q))/√(πq), again with q = Ds·ts.

The theorems compute derivatives of these expressions, with all variables taken positive.
-/

open Real

namespace BoronDiffusionIntoSiliconBehindA

/-- At fixed depth x, the derivative of the Gaussian shape exp(−x²/(4q)) with respect to the width parameter q is x²/(4q²) times the shape itself. -/
theorem gaussian_shape_deriv_width_parameter (x q : ℝ) (hx : 0 < x) (hq : 0 < q) :
    deriv (fun q ↦ exp ((-x ^ 2) / (4 * q))) q = x ^ 2 / (4 * q ^ 2) * exp ((-x ^ 2) / (4 * q)) := by
  have hder : HasDerivAt (fun q ↦ exp ((-x ^ 2) / (4 * q))) _ q :=
    ((hasDerivAt_const _ (-x ^ 2)).fun_div ((hasDerivAt_id' _).const_mul 4) (by positivity)).exp
  rw [hder.deriv]
  ring

/-- For boron starting as a sheet at the sealed surface, the derivative of the concentration per unit dose with respect to the anneal time ts, at fixed depth x, equals that concentration divided by ts and multiplied by x²/(4·Ds·ts) − 1/2. -/
theorem surface_sheet_profile_deriv_time (x ts Ds : ℝ) (hx : 0 < x) (hts : 0 < ts) (hDs : 0 < Ds) :
    deriv (fun ts ↦ exp ((-x ^ 2) / (4 * Ds * ts)) / √(π * Ds * ts)) ts = exp ((-x ^ 2) / (4 * Ds * ts)) / √(π * Ds * ts) / ts * (x ^ 2 / (4 * Ds * ts) - 1 / 2) := by
  have hder : HasDerivAt (fun ts ↦ exp ((-x ^ 2) / (4 * Ds * ts)) / √(π * Ds * ts)) _ ts :=
    ((hasDerivAt_const _ (-x ^ 2)).fun_div ((hasDerivAt_id' _).const_mul (4 * Ds)) (by positivity)).exp.fun_div (((hasDerivAt_id' _).const_mul (π * Ds)).sqrt (by positivity)) (by positivity)
  rw [hder.deriv]
  field_simp
  rw [Real.sq_sqrt (by positivity)]
  ring

/-- For a source at depth xi together with its mirror image, the logarithm of the profile, taken without the depth-independent factor 1/√(πq), has derivative −x/(2q) + (xi/(2q))·tanh(x·xi/(2q)) with respect to the depth x. -/
theorem log_buried_sheet_profile_deriv_depth (x q xi : ℝ) (hx : 0 < x) (hq : 0 < q) (hxi : 0 < xi) :
    deriv (fun x ↦ log (exp ((-(x ^ 2 + xi ^ 2)) / (4 * q)) * cosh (x * xi / (2 * q)))) x = (-x) / (2 * q) + xi / (2 * q) * tanh (x * xi / (2 * q)) := by
  have hder : HasDerivAt (fun x ↦ log (exp ((-(x ^ 2 + xi ^ 2)) / (4 * q)) * cosh (x * xi / (2 * q)))) _ x :=
    (((((hasDerivAt_id' _).fun_pow 2).add_const (xi ^ 2)).fun_neg.div_const (4 * q)).exp.fun_mul (((hasDerivAt_id' _).mul_const xi).div_const (2 * q)).cosh).log (by positivity)
  rw [hder.deriv]
  simp only [Real.sinh_eq, Real.cosh_eq, Real.tanh_eq_sinh_div_cosh]
  field_simp
  ring

end BoronDiffusionIntoSiliconBehindA
